import Mathlib

/-!
# Ohnishi scaling: free carbon in ion-driven polymer removal

Ions of flux J strike a polymer film. Each oxygen atom leaves as CO, and each ion removes on average Y further carbon atoms. Free carbon is the number of carbon atoms minus the number of oxygen atoms; the untouched film holds cx of it per volume.

A modified layer, initially empty, holds the free carbon s per area at time t. Its boundary with the untouched film advances at the speed w(1 − s/Sm), so w is the speed for an empty layer and Sm the value of s that would stop it. The long-time speed is v = J·Y/cx, the time constant is tau = Sm/(cx·w), and dT is the boundary depth at time T.

In a copolymer of C₅H₈O₂ units (mole fraction x) and C₈H₈ units, Om is the Ohnishi parameter, all atoms per free carbon atom, and f the fraction of all atoms in C₅H₈O₂ units.
-/

open Real

namespace OhnishiScalingFreeCarbonInIon

/-- The free carbon per area s = Sm(1 − v/w)(1 − exp(−t/tau)) in the modified layer satisfies the rate equation ds/dt = cx·w(1 − s/Sm) − J·Y. -/
theorem layer_free_carbon_satisfies_rate_equation (J Y cx w Sm t tau v s : ℝ) (hJ : 0 < J) (hY : 0 < Y) (hcx : 0 < cx) (hw : 0 < w)
    (hSm : 0 < Sm) (ht : 0 < t) (etau : tau = Sm / (cx * w)) (ev : v = J * Y / cx)
    (es : s = Sm * (1 - v / w) * (1 - exp ((-t) / tau))) :
    deriv (fun t ↦ Sm * (1 - J * Y / cx / w) * (1 - exp ((-t) / (Sm / (cx * w))))) t = cx * w * (1 - s / Sm) - J * Y := by
  subst es ev etau
  have hder : HasDerivAt (fun t ↦ Sm * (1 - J * Y / cx / w) * (1 - exp ((-t) / (Sm / (cx * w))))) _ t :=
    (((hasDerivAt_id' _).fun_neg.div_const (Sm / (cx * w))).exp.const_sub 1).const_mul (Sm * (1 - J * Y / cx / w))
  rw [hder.deriv]
  field_simp
  ring

/-- With the boundary depth dT = v·T + (w − v)·tau·(1 − exp(−T/tau)), the free carbon passed by the boundary minus that stored in the modified layer equals J·Y·T, the amount removed by the ions per area. -/
theorem boundary_depth_satisfies_carbon_balance (J Y cx w Sm T tau v dT : ℝ) (hJ : 0 < J) (hY : 0 < Y) (hcx : 0 < cx) (hw : 0 < w)
    (hSm : 0 < Sm) (hT : 0 < T) (etau : tau = Sm / (cx * w)) (ev : v = J * Y / cx)
    (edT : dT = v * T + (w - v) * tau * (1 - exp ((-T) / tau))) :
    cx * dT - Sm * (1 - J * Y / cx / w) * (1 - exp ((-T) / (Sm / (cx * w)))) = J * Y * T := by
  subst edT ev etau
  field_simp
  ring

/-- The inverse Ohnishi parameter of the copolymer is the mean of the values 1/2 for C₈H₈ and 1/5 for C₅H₈O₂, weighted by the atom fractions 1 − f and f. -/
theorem inverse_ohnishi_parameter_eq_atom_fraction_mean (x Om f : ℝ) (hx : 0 < x) (hne : (1 - x) * 8 + x * 3 ≠ 0) (hne1 : 16 - x ≠ 0)
    (hne2 : Om ≠ 0) (eOm : Om = ((1 - x) * 16 + x * 15) / ((1 - x) * 8 + x * 3))
    (ef : f = 15 * x / (16 - x)) :
    1 / Om = (1 - f) / 2 + f / 5 := by
  subst ef eOm
  grind

/-- The Ohnishi parameter of the copolymer minus the linear interpolation 2 + 3x between the pure polymers equals −15x(1 − x)/(8 − 5x). -/
theorem ohnishi_parameter_deviation_from_linear_interpolation (x Om : ℝ) (hx : 0 < x) (hne : (1 - x) * 8 + x * 3 ≠ 0) (hne1 : 8 - 5 * x ≠ 0)
    (eOm : Om = ((1 - x) * 16 + x * 15) / ((1 - x) * 8 + x * 3)) :
    Om - (2 + 3 * x) = (-15) * x * (1 - x) / (8 - 5 * x) := by
  subst eOm
  grind

end OhnishiScalingFreeCarbonInIon
